import Mathlib

/-!
# Curvature and local turning rate of an Archimedean growth spiral

A screw dislocation emits a single step on a crystal surface. The step has isotropic free energy, its turns do not interact, and strain is neglected. Its normal velocity is v = v∞(1 − r_c/R), where v∞ is the speed of a straight step, r_c the critical radius and R the radius of curvature. The trial shape is the Archimedean spiral r = 2r_c·φ, with polar angle φ.

Here y = r/r_c > 0 is the scaled distance from the centre. The angle ψ between tangent and radius obeys tan ψ = y/2; cosA and sinA are cos ψ and sin ψ. KA = r_c/R is the scaled curvature. OmLocA = (1 − KA)/(y·cosA) is the angular velocity, in units of v∞/r_c, at which the step law would turn the point at y. The expressions for cosA, sinA, KA and OmLocA are taken as hypotheses.
-/

open Real

namespace CurvatureAndLocalTurningRateOf

/-- For the Archimedean spiral, the scaled curvature KA = cos ψ·(1 + cos²ψ)/2 minus cos²ψ equals cos ψ·(1 − cos ψ)²/2. -/
theorem archimedean_curvature_sub_cos_sq (y cosA KA : ℝ) (hy : 0 < y) (ecosA : cosA = 1 / √(1 + y ^ 2 / 4))
    (eKA : KA = cosA * (1 + cosA ^ 2) / 2) :
    KA - cosA ^ 2 = cosA * (1 - cosA) ^ 2 / 2 := by
  subst eKA ecosA
  ring

/-- For the Archimedean spiral, the scaled local turning rate (1 − KA)/(y·cos ψ) equals (1 − KA)/(2 sin ψ). -/
theorem archimedean_local_rate_in_terms_of_sin (y cosA KA OmLocA sinA : ℝ) (hy : 0 < y) (ecosA : cosA = 1 / √(1 + y ^ 2 / 4))
    (eKA : KA = cosA * (1 + cosA ^ 2) / 2) (eOmLocA : OmLocA = (1 - KA) / (y * cosA))
    (esinA : sinA = y / 2 / √(1 + y ^ 2 / 4)) :
    OmLocA = (1 - KA) / (2 * sinA) := by
  subst esinA eOmLocA eKA ecosA
  ring

end CurvatureAndLocalTurningRateOf
